import Mathlib

/-!
# Reaction profile below an ion-bombarded metal surface

A metal M is bombarded with ions of a reactive gas, whose atoms R stop in a thin plane below the surface. Surface and plane advance into the target at constant speed v. The solid is rigid, without diffusion, mixing or volume change. M and R form MR_z at the rate k·nM·nR (formula units per volume and time), where k is the rate constant and nM, nR are the densities of unreacted M and R. At distance s above the plane, towards the surface, a slice has reacted for the time s/v. At s = 0, nM equals the pure-metal density n, and nR equals the implanted density b. The excess of R is b − z·n, and ex = exp(k(b − z·n)s/v). For balanced supply, b = z·n, the free-metal density is called nB and the free R density is z·nB.
-/

open Real

namespace ReactionProfileBelowAnIonBombarded

/-- For s > 0 and b·ex − z·n ≠ 0, the profiles nM = n(b − z·n)/(b·ex − z·n) and nR = b(b − z·n)·ex/(b·ex − z·n) satisfy the rate equation of the free metal, v·dnM/ds = −k·nM·nR. -/
theorem metal_profile_satisfies_rate_equation (s v k n b z ex nM nR : ℝ) (hs : 0 < s) (hv : 0 < v) (hk : 0 < k) (hn : 0 < n)
    (hb : 0 < b) (hz : 0 < z) (hne : b * ex - z * n ≠ 0)
    (hne1 : b * exp (k * (b - z * n) * s / v) - z * n ≠ 0)
    (eex : ex = exp (k * (b - z * n) * s / v))
    (enM : nM = n * (b - z * n) / (b * ex - z * n))
    (enR : nR = b * (b - z * n) * ex / (b * ex - z * n)) :
    v * deriv (fun s ↦ n * (b - z * n) / (b * exp (k * (b - z * n) * s / v) - z * n)) s = (-k) * nM * nR := by
  subst enR enM eex
  have hder : HasDerivAt (fun s ↦ n * (b - z * n) / (b * exp (k * (b - z * n) * s / v) - z * n)) _ s :=
    (hasDerivAt_const _ (n * (b - z * n))).fun_div (((((hasDerivAt_id' _).const_mul (k * (b - z * n))).div_const v).exp.const_mul b).sub_const (z * n)) hne1
  rw [hder.deriv]
  field_simp
  ring

/-- For s > 0 and b·ex − z·n ≠ 0, the profiles nM = n(b − z·n)/(b·ex − z·n) and nR = b(b − z·n)·ex/(b·ex − z·n) satisfy the rate equation of the unreacted gas atoms, v·dnR/ds = −z·k·nM·nR. -/
theorem gas_profile_satisfies_rate_equation (s v k n b z ex nM nR : ℝ) (hs : 0 < s) (hv : 0 < v) (hk : 0 < k) (hn : 0 < n)
    (hb : 0 < b) (hz : 0 < z) (hne : b * ex - z * n ≠ 0)
    (hne1 : b * exp (k * (b - z * n) * s / v) - z * n ≠ 0)
    (eex : ex = exp (k * (b - z * n) * s / v))
    (enM : nM = n * (b - z * n) / (b * ex - z * n))
    (enR : nR = b * (b - z * n) * ex / (b * ex - z * n)) :
    v * deriv (fun s ↦ b * (b - z * n) * exp (k * (b - z * n) * s / v) / (b * exp (k * (b - z * n) * s / v) - z * n)) s = (-z) * k * nM * nR := by
  subst enR enM eex
  have hder : HasDerivAt (fun s ↦ b * (b - z * n) * exp (k * (b - z * n) * s / v) / (b * exp (k * (b - z * n) * s / v) - z * n)) _ s :=
    ((((hasDerivAt_id' _).const_mul (k * (b - z * n))).div_const v).exp.const_mul (b * (b - z * n))).fun_div (((((hasDerivAt_id' _).const_mul (k * (b - z * n))).div_const v).exp.const_mul b).sub_const (z * n)) hne1
  rw [hder.deriv]
  field_simp
  ring

/-- For these profiles, the difference nR − z·nM equals the implanted excess b − z·n at every s > 0 where their denominator is nonzero. -/
theorem profiles_conserve_gas_excess (s v k n b z ex nM nR : ℝ) (hs : 0 < s) (hv : 0 < v) (hk : 0 < k) (hn : 0 < n)
    (hb : 0 < b) (hz : 0 < z) (hne : b * ex - z * n ≠ 0)
    (eex : ex = exp (k * (b - z * n) * s / v))
    (enM : nM = n * (b - z * n) / (b * ex - z * n))
    (enR : nR = b * (b - z * n) * ex / (b * ex - z * n)) :
    nR - z * nM = b - z * n := by
  subst enR enM eex
  grind

/-- For s > 0, the profile nB = n/(1 + k·z·n·s/v) satisfies the rate equation of the free metal at balanced supply, v·dnB/ds = −k·z·nB². -/
theorem balanced_metal_profile_satisfies_rate_equation (s v k n z nB : ℝ) (hs : 0 < s) (hv : 0 < v) (hk : 0 < k) (hn : 0 < n) (hz : 0 < z)
    (enB : nB = n / (1 + k * z * n * s / v)) :
    v * deriv (fun s ↦ n / (1 + k * z * n * s / v)) s = (-k) * z * nB ^ 2 := by
  subst enB
  have hder : HasDerivAt (fun s ↦ n / (1 + k * z * n * s / v)) _ s :=
    (hasDerivAt_const _ n).fun_div ((((hasDerivAt_id' _).const_mul (k * z * n)).div_const v).const_add 1) (by positivity)
  rw [hder.deriv]
  field_simp
  ring

end ReactionProfileBelowAnIonBombarded
